import Mathlib

/-!
# Second-order energy of a metal in a local pseudopotential: the energy-wavenumber characteristic

The Kohn–Sham energy of a metal's valence electrons is expanded about the uniform gas to second order in a local ionic pseudopotential. A Fourier component of wavenumber q contributes the energy per volume fun' = ww·dn + Ds·dn²/2. Here dn is the component of the density modulation and ww that of the ionic potential, equal to the form factor w(q) for unit structure factor; both are taken real. The stiffness is Ds = 1/PP + vcs·(1 − gg), where PP is the independent-electron response Π(q), defined by δn = −ΠU for a weak potential U, gg is the local-field factor, and vcs = 4π·ee/q² is the Coulomb kernel. Further, ee is the squared elementary charge divided by 4πε₀, and Om is the volume per ion. The Hartree dielectric function is ε_H = 1 + vcs·PP. The theorems assume q, ee, PP, ww, gg and Om positive.
-/

open Real

namespace SecondOrderEnergyOfAMetal

/-- For nonzero stiffness Ds, the second-order energy ww·dn + Ds·dn²/2 of one Fourier component equals Ds·(dn + ww/Ds)²/2 − ww²/(2·Ds). -/
theorem second_order_energy_completed_square (q ee PP ww gg dn vcs Ds fun' : ℝ) (hq : 0 < q) (hee : 0 < ee) (hPP : 0 < PP)
    (hww : 0 < ww) (hgg : 0 < gg) (hne : Ds ≠ 0) (hne1 : 2 * Ds ≠ 0)
    (evcs : vcs = 4 * π * ee / q ^ 2) (eDs : Ds = 1 / PP + vcs * (1 - gg))
    (efun' : fun' = ww * dn + Ds * dn ^ 2 / 2) :
    fun' = Ds * (dn + ww / Ds) ^ 2 / 2 - ww ^ 2 / (2 * Ds) := by
  subst efun' eDs evcs
  grind

/-- At the density modulation dn = −ww/Ds, the second-order energy of one Fourier component times the volume per ion equals the energy-wavenumber characteristic −[Om·q²/(8π·ee)]·ww²·(ε_H − 1)/[1 + (ε_H − 1)(1 − gg)], where ε_H − 1 = vcs·PP. Both Ds and the last denominator are assumed nonzero. -/
theorem energy_at_screening_density_eq_characteristic (q Om ee PP ww gg vcs Ds : ℝ) (hq : 0 < q) (hOm : 0 < Om) (hee : 0 < ee) (hPP : 0 < PP)
    (hww : 0 < ww) (hgg : 0 < gg) (hne : Ds ≠ 0) (hne1 : 1 + vcs * PP * (1 - gg) ≠ 0)
    (evcs : vcs = 4 * π * ee / q ^ 2) (eDs : Ds = 1 / PP + vcs * (1 - gg)) :
    Om * (ww * ((-ww) / Ds) + (1 / PP + 4 * π * ee / q ^ 2 * (1 - gg)) * ((-ww) / Ds) ^ 2 / 2) = (-Om) * q ^ 2 / (8 * π * ee) * ww ^ 2 * (vcs * PP) / (1 + vcs * PP * (1 - gg)) := by
  subst eDs evcs
  field_simp
  ring

end SecondOrderEnergyOfAMetal
